import Mathlib

/-!
# Dilution and random strains in the cooperative Jahn–Teller transition

Of Ns lattice sites, a fraction xx holds Jahn–Teller ions with states s=±1; Ss is the sum of s over these ions. A uniform strain ε shifts their energies by −u·s, where u=gc·ε and gc is the Jahn–Teller coupling. With vc the volume per site and cc the bare elastic constant, the coupling energy is Jc=gc²/(vc·cc).

Frozen random strains add to u a local field h with even density P. The following is taken as given. For smooth P falling with |h|, the critical concentration x_c for a distorted ground state obeys 2·x_c·Jc·P(0)=1. A Lorentzian whose half width at half maximum is Gm·(1−x) at concentration x has P(0)=1/(π·Gm·(1−x)). For equally likely fields h=±h0, the zero-temperature free energy per site, measured from u=0, is u²/(2Jc)−xx·(u−h0) on the branch u>h0.
-/

open Real

namespace DilutionAndRandomStrainsInThe

/-- The elastic energy per site, vc·cc·ε²/2 at strain ε = u/gc, equals u²/(2Jc) with Jc = gc²/(vc·cc). -/
theorem elastic_energy_in_terms_of_uniform_field (u gc vc cc : ℝ) (hu : 0 < u) (hgc : 0 < gc) (hvc : 0 < vc) (hcc : 0 < cc) :
    vc * cc * (u / gc) ^ 2 / 2 = u ^ 2 / (2 * (gc ^ 2 / (vc * cc))) := by
  field_simp

/-- For fixed ion states with Ss > 0, the strain-dependent energy Ns·u²/(2Jc) − u·Ss has zero derivative with respect to u at u = Jc·Ss/Ns. -/
theorem energy_stationary_at_fixed_ion_states (Jc Ns Ss : ℝ) (hJc : 0 < Jc) (hNs : 0 < Ns) (hSs : 0 < Ss) :
    deriv (fun u ↦ Ns * u ^ 2 / (2 * Jc) - u * Ss) (Jc * Ss / Ns) + 1 = 1 := by
  have hder : HasDerivAt (fun u ↦ Ns * u ^ 2 / (2 * Jc) - u * Ss) _ (Jc * Ss / Ns) :=
    ((((hasDerivAt_id' _).fun_pow 2).const_mul Ns).div_const (2 * Jc)).fun_sub ((hasDerivAt_id' _).mul_const Ss)
  rw [hder.deriv]
  grind

/-- At u = Jc·Ss/Ns, the strain-dependent energy Ns·u²/(2Jc) − u·Ss equals −Jc·Ss²/(2Ns). -/
theorem energy_at_stationary_field (Jc Ns Ss : ℝ) (hJc : 0 < Jc) (hNs : 0 < Ns) (hSs : 0 < Ss) :
    Ns * (Jc * Ss / Ns) ^ 2 / (2 * Jc) - Jc * Ss / Ns * Ss = (-Jc) * Ss ^ 2 / (2 * Ns) := by
  field_simp
  ring

/-- For a Lorentzian of half width Gm·(1 − x), the concentration x_c = π·Gm/(2Jc + π·Gm) satisfies the threshold condition 2·x_c·Jc·P(0) = 1. -/
theorem critical_concentration_for_lorentzian_of_varying_width (Jc Gm : ℝ) (hJc : 0 < Jc) (hGm : 0 < Gm)
    (hne : π * Gm * (1 - π * Gm / (2 * Jc + π * Gm)) ≠ 0) :
    2 * (π * Gm / (2 * Jc + π * Gm)) * Jc / (π * Gm * (1 - π * Gm / (2 * Jc + π * Gm))) = 1 := by
  field_simp
  ring

/-- For random fields ±h0, the branch u²/(2Jc) − xx·(u − h0) of the zero-temperature free energy takes the value xx·h0 − xx²·Jc/2 at u = xx·Jc. -/
theorem two_valued_field_distorted_branch_energy (Jc xx h0 : ℝ) (hJc : 0 < Jc) (hxx : 0 < xx) (hh0 : 0 < h0) :
    (xx * Jc) ^ 2 / (2 * Jc) - xx * (xx * Jc - h0) = xx * h0 - xx ^ 2 * Jc / 2 := by
  field_simp
  ring

/-- For random fields ±h0, the energy xx·h0 − xx²·Jc/2 of the distorted state, measured from the undistorted one, is zero at xx = 2·h0/Jc. -/
theorem two_valued_field_distorted_energy_vanishes_at_threshold (Jc h0 : ℝ) (hJc : 0 < Jc) (hh0 : 0 < h0) :
    2 * h0 / Jc * h0 - (2 * h0 / Jc) ^ 2 * Jc / 2 + 1 = 1 := by
  field_simp
  ring

end DilutionAndRandomStrainsInThe
